import Mathlib

/-!
# Average misfit and strain balance of multilayers from their relaxation thresholds

Coherent stacks of alternating wells and barriers lie on a thick buffer. All layers are isotropic with shear modulus g and Poisson ratio v; ep is the equal biaxial in-plane strain. Misfit is the relative excess of a layer's unstrained lattice parameter over the buffer's, averaged by thickness. A threading arm can start to trail a misfit line under the whole stack, of total thickness Hs, when the average misfit has the magnitude la·ln(Hs/rs)/Hs. The length rs gathers the thickness-independent part of the line energy. The length la is the prefactor of the logarithm in the line energy per length, divided by the biaxial modulus and by the Burgers component in the interface normal to the line.

Two stacks have average misfits a1 and a2, here both positive (compression), and well thickness fractions y1 and y2. The straight line through these two points has zero misfit at the well fraction zc.
-/

open Real

namespace AverageMisfitAndStrainBalanceOf

/-- For an in-plane strain ep and a normal strain −2v·ep/(1 − v), the in-plane stress from Hooke's law equals the biaxial modulus 2g(1 + v)/(1 − v) times ep. -/
theorem in_plane_stress_eq_biaxial_modulus_mul_strain (g ep v : ℝ) (hg : 0 < g) (hep : 0 < ep) (hv : 0 < v) (hne : 1 - 2 * v ≠ 0)
    (hne1 : 1 - v ≠ 0) :
    2 * g * ep + 2 * g * v / (1 - 2 * v) * (2 * ep - 2 * v * ep / (1 - v)) = 2 * g * (1 + v) / (1 - v) * ep := by
  field_simp
  ring

/-- The logarithmic derivative of the threshold misfit with respect to the logarithm of the total thickness Hs is −(1 − 1/ln(Hs/rs)). -/
theorem threshold_misfit_log_sensitivity_to_thickness (rs la Hs : ℝ) (hrs : 0 < rs) (hla : 0 < la) (hHs : 0 < Hs)
    (hne : la * log (Hs / rs) / Hs ≠ 0) (hne1 : log (Hs / rs) ≠ 0) :
    deriv (fun Hs ↦ la * log (Hs / rs) / Hs) Hs * Hs / (la * log (Hs / rs) / Hs) = -(1 - 1 / log (Hs / rs)) := by
  have hder : HasDerivAt (fun Hs ↦ la * log (Hs / rs) / Hs) _ Hs :=
    ((((hasDerivAt_id' _).div_const rs).log (by positivity)).const_mul la).fun_div (hasDerivAt_id' _) (by positivity)
  rw [hder.deriv]
  field_simp
  ring

/-- The logarithmic derivative of the threshold misfit with respect to the logarithm of the length rs is −1/ln(Hs/rs). -/
theorem threshold_misfit_log_sensitivity_to_rs (rs la Hs : ℝ) (hrs : 0 < rs) (hla : 0 < la) (hHs : 0 < Hs)
    (hne : la * log (Hs / rs) / Hs ≠ 0) (hne1 : log (Hs / rs) ≠ 0) :
    deriv (fun rs ↦ la * log (Hs / rs) / Hs) rs * rs / (la * log (Hs / rs) / Hs) = (-1) / log (Hs / rs) := by
  have hder : HasDerivAt (fun rs ↦ la * log (Hs / rs) / Hs) _ rs :=
    ((((hasDerivAt_const _ Hs).fun_div (hasDerivAt_id' _) (by positivity)).log (by positivity)).const_mul la).div_const Hs
  rw [hder.deriv]
  field_simp
  ring

/-- The derivative of the strain-balanced well fraction with respect to the first stack's average misfit is −(zc − y2)/(a1 − a2). -/
theorem balanced_fraction_deriv_first_misfit (a1 a2 y1 y2 zc : ℝ) (ha1 : 0 < a1) (ha2 : 0 < a2) (hy1 : 0 < y1) (hy2 : 0 < y2)
    (hne : a1 - a2 ≠ 0) (ezc : zc = y1 - a1 * (y1 - y2) / (a1 - a2)) :
    deriv (fun a1 ↦ y1 - a1 * (y1 - y2) / (a1 - a2)) a1 = (-(zc - y2)) / (a1 - a2) := by
  subst ezc
  have hder : HasDerivAt (fun a1 ↦ y1 - a1 * (y1 - y2) / (a1 - a2)) _ a1 :=
    (((hasDerivAt_id' _).mul_const (y1 - y2)).fun_div ((hasDerivAt_id' _).sub_const a2) hne).const_sub y1
  rw [hder.deriv]
  field_simp
  ring

/-- The derivative of the strain-balanced well fraction with respect to the second stack's average misfit is −(y1 − zc)/(a1 − a2). -/
theorem balanced_fraction_deriv_second_misfit (a1 a2 y1 y2 zc : ℝ) (ha1 : 0 < a1) (ha2 : 0 < a2) (hy1 : 0 < y1) (hy2 : 0 < y2)
    (hne : a1 - a2 ≠ 0) (ezc : zc = y1 - a1 * (y1 - y2) / (a1 - a2)) :
    deriv (fun a2 ↦ y1 - a1 * (y1 - y2) / (a1 - a2)) a2 = (-(y1 - zc)) / (a1 - a2) := by
  subst ezc
  have hder : HasDerivAt (fun a2 ↦ y1 - a1 * (y1 - y2) / (a1 - a2)) _ a2 :=
    ((hasDerivAt_const _ (a1 * (y1 - y2))).fun_div ((hasDerivAt_id' _).const_sub a1) hne).const_sub y1
  rw [hder.deriv]
  field_simp
  ring

/-- To first order, a small change in the first stack's well fraction moves the strain-balanced fraction just as a change in that stack's average misfit by −(a1 − a2)/(y1 − y2) times as much would. -/
theorem first_well_fraction_shift_acts_as_misfit_shift (a1 a2 y1 y2 : ℝ) (ha1 : 0 < a1) (ha2 : 0 < a2) (hy1 : 0 < y1) (hy2 : 0 < y2)
    (hne : a1 - a2 ≠ 0) (hne1 : y1 - y2 ≠ 0) :
    deriv (fun y1 ↦ y1 - a1 * (y1 - y2) / (a1 - a2)) y1 = (-(a1 - a2)) / (y1 - y2) * deriv (fun a1 ↦ y1 - a1 * (y1 - y2) / (a1 - a2)) a1 := by
  have hder1 : HasDerivAt (fun y1 ↦ y1 - a1 * (y1 - y2) / (a1 - a2)) _ y1 :=
    (hasDerivAt_id' _).fun_sub ((((hasDerivAt_id' _).sub_const y2).const_mul a1).div_const (a1 - a2))
  have hder2 : HasDerivAt (fun a1 ↦ y1 - a1 * (y1 - y2) / (a1 - a2)) _ a1 :=
    (((hasDerivAt_id' _).mul_const (y1 - y2)).fun_div ((hasDerivAt_id' _).sub_const a2) hne).const_sub y1
  rw [hder1.deriv, hder2.deriv]
  field_simp

/-- To first order, a small change in the second stack's well fraction moves the strain-balanced fraction just as a change in that stack's average misfit by −(a1 − a2)/(y1 − y2) times as much would. -/
theorem second_well_fraction_shift_acts_as_misfit_shift (a1 a2 y1 y2 : ℝ) (ha1 : 0 < a1) (ha2 : 0 < a2) (hy1 : 0 < y1) (hy2 : 0 < y2)
    (hne : a1 - a2 ≠ 0) (hne1 : y1 - y2 ≠ 0) :
    deriv (fun y2 ↦ y1 - a1 * (y1 - y2) / (a1 - a2)) y2 = (-(a1 - a2)) / (y1 - y2) * deriv (fun a2 ↦ y1 - a1 * (y1 - y2) / (a1 - a2)) a2 := by
  have hder1 : HasDerivAt (fun y2 ↦ y1 - a1 * (y1 - y2) / (a1 - a2)) _ y2 :=
    ((((hasDerivAt_id' _).const_sub y1).const_mul a1).div_const (a1 - a2)).const_sub y1
  have hder2 : HasDerivAt (fun a2 ↦ y1 - a1 * (y1 - y2) / (a1 - a2)) _ a2 :=
    ((hasDerivAt_const _ (a1 * (y1 - y2))).fun_div ((hasDerivAt_id' _).const_sub a1) hne).const_sub y1
  rw [hder1.deriv, hder2.deriv]
  field_simp
  ring

end AverageMisfitAndStrainBalanceOf
